import Mathlib

/-!
# Elastic photon scattering by bound electrons: the classical electron radius and the harmonic binding factor

A photon of angular frequency w scatters elastically from non-relativistic electrons around a fixed nucleus. The field is quantised in a box of volume Vol. The electron has charge −ec and mass ms; hb is ħ, ep is ε₀ and cc is the speed of light. All quantities are positive.

The first-order amplitude of the A² coupling is 2·(ec²/(2·ms))·hb/(2·ep·Vol·w) times the polarisation factor and the atomic form factor. The golden rule is assumed, with Vol·w²/(8π³·hb·cc³) final photon states of one polarisation per unit energy and solid angle, and incident flux cc/Vol.

The second theorem concerns one electron in an isotropic harmonic well of angular frequency w0 ≠ w, in the dipole limit. The second-order amplitude of the A·p coupling contains the squared momentum matrix element ms·hb·w0/2 and the energy denominators hb·(w − w0) (absorption first) and −hb·(w + w0) (emission first). These expressions are taken as given.
-/

open Real

namespace ElasticPhotonScatteringByBoundElectrons

/-- The product of 2π/ħ, the squared prefactor of the A² amplitude, the density of final photon states and the inverse incident flux equals the square of the classical electron radius, ec²/(4π·ep·ms·cc²). -/
theorem golden_rule_prefactor_eq_classical_electron_radius_sq (w hb ec ms ep cc Vol : ℝ) (hw : 0 < w) (hhb : 0 < hb) (hec : 0 < ec) (hms : 0 < ms)
    (hep : 0 < ep) (hcc : 0 < cc) (hVol : 0 < Vol) :
    2 * π / hb * (2 * (ec ^ 2 / (2 * ms)) * hb / (2 * ep * Vol * w)) ^ 2 * (Vol * w ^ 2 / (8 * π ^ 3 * hb * cc ^ 3)) * (Vol / cc) = (ec ^ 2 / (4 * π * ep * ms * cc ^ 2)) ^ 2 := by
  field_simp
  ring

/-- For the harmonically bound electron, one plus the expression for the ratio of the second-order A·p amplitude to the A² amplitude equals w²/(w² − w0²), the factor by which the restoring force multiplies the classical free-electron amplitude. -/
theorem one_add_second_order_ratio_eq_harmonic_binding_factor (w w0 hb ms : ℝ) (hw : 0 < w) (hw0 : 0 < w0) (hhb : 0 < hb) (hms : 0 < ms)
    (hne : hb * (w - w0) ≠ 0) (hne1 : w ^ 2 - w0 ^ 2 ≠ 0) :
    1 + 1 / ms * (ms * hb * w0 / 2) * (1 / (hb * (w - w0)) - 1 / (hb * (w + w0))) = w ^ 2 / (w ^ 2 - w0 ^ 2) := by
  grind

end ElasticPhotonScatteringByBoundElectrons
